import Mathlib

/-!
# Limiting epitaxial thickness of silicon with adsorbed hydrogen

A silicon film grows by random deposition smoothed by surface diffusion, and crystalline growth fails at a fixed critical roughness. The limiting thickness is then proportional to the smoothing coefficient divided by the growth rate r. Deposition also brings hydrogen, which leaves by first-order desorption. Its steady coverage θ = r/rh reduces the smoothing coefficient by the factor 1 − θ, where rh is the rate at which θ would reach 1. At fixed temperature the thickness is thus proportional to 1/r − 1/rh.

For the temperature dependence at fixed growth rate, b is 1/(k_B T), e1 the activation energy of the hydrogen-free smoothing coefficient and e2 that of desorption. The coverage is θ = th0·exp(b·e2), with th0 its constant prefactor, and the thickness is proportional to exp(−b·e1)·(1 − θ). An activation energy is minus the derivative of the logarithm with respect to b.
-/

open Real

namespace LimitingEpitaxialThicknessOfSiliconWith

/-- At fixed temperature, the logarithmic derivative of the limiting thickness with respect to the logarithm of the growth rate is −1/(1 − θ), with the hydrogen coverage θ = r/rh. -/
theorem rate_exponent_of_limiting_thickness (r rh : ℝ) (hr : 0 < r) (hrh : 0 < rh) (hne : 1 / r - 1 / rh ≠ 0) (hne1 : 1 - r / rh ≠ 0) :
    r * deriv (fun r ↦ 1 / r - 1 / rh) r / (1 / r - 1 / rh) = (-1) / (1 - r / rh) := by
  have hder : HasDerivAt (fun r ↦ 1 / r - 1 / rh) _ r :=
    ((hasDerivAt_const _ 1).fun_div (hasDerivAt_id' _) (by positivity)).sub_const (1 / rh)
  rw [hder.deriv]
  field_simp
  ring

/-- At fixed growth rate, the activation energy of the limiting thickness is e1 + e2·θ/(1 − θ), with the hydrogen coverage θ = th0·exp(b·e2). -/
theorem activation_energy_of_limiting_thickness (b e1 e2 th0 : ℝ) (hb : 0 < b) (he1 : 0 < e1) (he2 : 0 < e2) (hth0 : 0 < th0)
    (hne : exp ((-b) * e1) * (1 - th0 * exp (b * e2)) ≠ 0)
    (hne1 : 1 - th0 * exp (b * e2) ≠ 0) :
    (-deriv (fun b ↦ exp ((-b) * e1) * (1 - th0 * exp (b * e2))) b) / (exp ((-b) * e1) * (1 - th0 * exp (b * e2))) = e1 + e2 * th0 * exp (b * e2) / (1 - th0 * exp (b * e2)) := by
  have hder : HasDerivAt (fun b ↦ exp ((-b) * e1) * (1 - th0 * exp (b * e2))) _ b :=
    ((hasDerivAt_id' _).fun_neg.mul_const e1).exp.fun_mul ((((hasDerivAt_id' _).mul_const e2).exp.const_mul th0).const_sub 1)
  rw [hder.deriv]
  field_simp
  ring

end LimitingEpitaxialThicknessOfSiliconWith
